import Mathlib

/-!
# Steady surface balances in reactive sputtering of niobium in oxygen

An argon ion flux j sputters a niobium target; everything sputtered lands evenly on a collector, forming a film. Both surfaces are quasi-steady. An ion removes Y_m niobium atoms from metal, or Y_c from oxide (Nb₂O₅) together with their oxygen. Oxygen molecules arrive with flux F and react on bare metal with probability α; each niobium atom binds b = 5/4 molecules.

The positive parameters are the reduced oxygen flux x = αF/(b·j·Y_m), the yield ratio r = Y_c/Y_m, and a, the collector area divided by the target area A_t. The oxide fractions are tt (target) and tc (collector film); z is the film's oxide-to-metal ratio. rho is the niobium deposition rate relative to a bare metal target. gg is the oxygen consumption in units of b·j·Y_m·A_t molecules per time; NN and DD are its numerator and denominator polynomials.
-/

open Real

namespace SteadySurfaceBalancesInReactiveSputtering

/-- The target oxide fraction tt = x/(x + r) satisfies the target balance: oxidation of bare metal, x(1 − tt), equals removal of oxide by sputtering, r·tt. -/
theorem target_oxide_fraction_satisfies_balance (x r tt : ℝ) (hx : 0 < x) (hr : 0 < r) (ett : tt = x / (x + r)) :
    x * (1 - tt) = r * tt := by
  subst ett
  field_simp
  ring

/-- With tt = x/(x + r) and z = x(a(x + r) + r)/r, the film oxide fraction tc = z/(1 + z) satisfies the collector balance. Metal turned to oxide by oxygen or covered by sputtered oxide, (a·x + r·tt)(1 − tc), equals oxide covered by sputtered metal, (1 − tt)·tc. -/
theorem film_oxide_fraction_satisfies_balance (x r a z tc tt : ℝ) (hx : 0 < x) (hr : 0 < r) (ha : 0 < a)
    (ez : z = x * (a * (x + r) + r) / r) (etc : tc = z / (1 + z)) (ett : tt = x / (x + r)) :
    (a * x + r * tt) * (1 - tc) = (1 - tt) * tc := by
  subst ett etc ez
  field_simp
  ring

/-- At the steady target oxide fraction, the niobium sputtered from metal and from oxide, 1 − tt + r·tt, adds up to the relative deposition rate rho = r(1 + x)/(x + r). -/
theorem deposition_rate_closed_form (x r rho tt : ℝ) (hx : 0 < x) (hr : 0 < r) (erho : rho = r * (1 + x) / (x + r))
    (ett : tt = x / (x + r)) :
    1 - tt + r * tt = rho := by
  subst ett erho
  field_simp
  ring

/-- At the steady oxide fractions, the oxygen taken up by the target, x(1 − tt), plus that taken up by the collector, a·x(1 − tc), equals the oxygen built into the film, gg = rho·tc. -/
theorem oxygen_uptake_eq_oxygen_built_into_film (x r a rho z tc gg tt : ℝ) (hx : 0 < x) (hr : 0 < r) (ha : 0 < a)
    (erho : rho = r * (1 + x) / (x + r)) (ez : z = x * (a * (x + r) + r) / r)
    (etc : tc = z / (1 + z)) (egg : gg = rho * tc) (ett : tt = x / (x + r)) :
    x * (1 - tt) + a * x * (1 - tc) = gg := by
  subst ett egg etc ez erho
  field_simp
  ring

/-- The steady oxygen consumption gg = rho·tc equals NN/DD, with NN = r(1 + x)·x·(a(x + r) + r) and DD = (x + r)(x(a(x + r) + r) + r). -/
theorem oxygen_consumption_as_ratio_of_polynomials (x r a DD NN rho z tc gg : ℝ) (hx : 0 < x) (hr : 0 < r) (ha : 0 < a)
    (eDD : DD = (x + r) * (x * (a * (x + r) + r) + r))
    (eNN : NN = r * (1 + x) * x * (a * (x + r) + r)) (erho : rho = r * (1 + x) / (x + r))
    (ez : z = x * (a * (x + r) + r) / r) (etc : tc = z / (1 + z)) (egg : gg = rho * tc) :
    gg = NN / DD := by
  subst egg etc ez erho eNN eDD
  field_simp
  ring

/-- At fixed yield ratio r, the derivative of the relative deposition rate r(1 + x)/(x + r) with respect to the reduced oxygen flux x is −r(1 − r)/(x + r)². -/
theorem deposition_rate_derivative_in_oxygen_flux (x r : ℝ) (hx : 0 < x) (hr : 0 < r) :
    deriv (fun x ↦ r * (1 + x) / (x + r)) x = (-r) * (1 - r) / (x + r) ^ 2 := by
  have hder : HasDerivAt (fun x ↦ r * (1 + x) / (x + r)) _ x :=
    (((hasDerivAt_id' _).const_add 1).const_mul r).fun_div ((hasDerivAt_id' _).add_const r) (by positivity)
  rw [hder.deriv]
  ring

end SteadySurfaceBalancesInReactiveSputtering
